import Mathlib

/-!
# Electron recombination in a p⁺ layer beneath an oxide

Electrons enter a uniform boron-doped p⁺ layer from a p-type base, diffuse, and recombine in the layer or at the oxide behind it. The premises are one-dimensional steady state, low injection, a quasi-neutral layer and no generation in it. The position x runs from the junction at x = 0 to the oxide at x = a, so a is the layer thickness. The electrons have diffusion coefficient d and diffusion length l. With S the surface recombination velocity at the oxide, s = S·l/d. The excess electron concentration is proportional to cosh((a − x)/l) + s·sinh((a − x)/l).

The electron flux into the layer divided by the excess concentration, both at x = 0, is (d/l)·f. With w = a/l, f = (s + tanh w)/(1 + s·tanh w). Its plateaus are tanh w for s → 0 and 1/tanh w for s → ∞.
-/

open Real

namespace ElectronRecombinationInAPLayer

/-- For the given concentration profile, the diffusion flux into the layer at the junction, divided by the excess electron concentration there, is d/l times (s·cosh(a/l) + sinh(a/l))/(s·sinh(a/l) + cosh(a/l)). -/
theorem flux_over_concentration_at_junction (a d l s : ℝ) (ha : 0 < a) (hd : 0 < d) (hl : 0 < l) (hs : 0 < s)
    (hne : cosh ((a - 0) / l) + s * sinh ((a - 0) / l) ≠ 0) :
    (-d) * deriv (fun x ↦ cosh ((a - x) / l) + s * sinh ((a - x) / l)) 0 / (cosh ((a - 0) / l) + s * sinh ((a - 0) / l)) = d / l * (s * cosh (a / l) + sinh (a / l)) / (s * sinh (a / l) + cosh (a / l)) := by
  have hder : HasDerivAt (fun x ↦ cosh ((a - x) / l) + s * sinh ((a - x) / l)) _ 0 :=
    (((hasDerivAt_id' _).const_sub a).div_const l).cosh.fun_add ((((hasDerivAt_id' _).const_sub a).div_const l).sinh.const_mul s)
  rw [hder.deriv]
  ring

/-- At s = tanh w, f equals the harmonic mean of its two plateaus, tanh w and 1/tanh w. -/
theorem harmonic_mean_of_plateaus_at_s_eq_tanh (w : ℝ) (hw : 0 < w) :
    (tanh w + tanh w) / (1 + tanh w * tanh w) = 2 / (tanh w + 1 / tanh w) := by
  field_simp
  ring

/-- At s = 1/tanh w, f equals the arithmetic mean of its two plateaus, tanh w and 1/tanh w. -/
theorem arithmetic_mean_of_plateaus_at_s_eq_inv_tanh (w : ℝ) (hw : 0 < w) :
    (1 / tanh w + tanh w) / (1 + 1 / tanh w * tanh w) = (tanh w + 1 / tanh w) / 2 := by
  grind

end ElectronRecombinationInAPLayer
